import Mathlib

/-!
# Burial and desorption of a dopant during crystal growth

A crystal grows at the rate r (thickness per time) while js dopant atoms enter its surface layer per area and time. They leave by burial or by first-order desorption with rate constant k. The surface density per area, nt at time t, is el times the density in the fresh crystal, with a constant length el. Buried atoms don't move. The desorption velocity k·el is called y, or x in the last theorem, and the steady dopant density in the crystal is js/(r + y). With temperature, the desorption velocity varies as pre·exp(−ed·bt), where ed is the desorption energy, bt = 1/(k_B T) and pre is the constant prefactor of the velocity. 1 + g is a common scale factor. After the supply is shut off, the dopant density in the crystal falls exponentially over the grown thickness, with decay length dl0.
-/

open Real

namespace BurialAndDesorptionOfADopant

/-- The surface density that rises from zero at t = 0 and relaxes exponentially at the rate r/el + k satisfies the balance equation: it changes at the rate of supply minus burial minus desorption. -/
theorem surface_density_from_zero_satisfies_balance (js r k el t nt : ℝ) (hjs : 0 < js) (hr : 0 < r) (hk : 0 < k) (hel : 0 < el) (ht : 0 < t)
    (ent : nt = js / (r / el + k) * (1 - exp ((-(r / el + k)) * t))) :
    deriv (fun t ↦ js / (r / el + k) * (1 - exp ((-(r / el + k)) * t))) t = js - r * nt / el - k * nt := by
  subst ent
  have hder : HasDerivAt (fun t ↦ js / (r / el + k) * (1 - exp ((-(r / el + k)) * t))) _ t :=
    (((hasDerivAt_id' _).const_mul (-(r / el + k))).exp.const_sub 1).const_mul (js / (r / el + k))
  rw [hder.deriv]
  field_simp
  ring

/-- The logarithmic derivative of the steady dopant density with respect to the growth rate is −r/(r + y). -/
theorem growth_rate_exponent_of_steady_density (js r y : ℝ) (hjs : 0 < js) (hr : 0 < r) (hy : 0 < y) :
    r * deriv (fun r ↦ log (js / (r + y))) r = (-r) / (r + y) := by
  have hder : HasDerivAt (fun r ↦ log (js / (r + y))) _ r :=
    ((hasDerivAt_const _ js).fun_div ((hasDerivAt_id' _).add_const y) (by positivity)).log (by positivity)
  rw [hder.deriv]
  field_simp
  ring

/-- The derivative of the logarithm of the steady dopant density with respect to 1/(k_B T) is the desorption energy times the desorption velocity divided by the sum of growth rate and desorption velocity. -/
theorem deriv_log_steady_density_inverse_temperature (js r ed bt pre : ℝ) (hjs : 0 < js) (hr : 0 < r) (hed : 0 < ed) (hbt : 0 < bt)
    (hpre : 0 < pre) :
    deriv (fun bt ↦ log (js / (r + pre * exp ((-ed) * bt)))) bt = ed * pre * exp ((-ed) * bt) / (r + pre * exp ((-ed) * bt)) := by
  have hder : HasDerivAt (fun bt ↦ log (js / (r + pre * exp ((-ed) * bt)))) _ bt :=
    ((hasDerivAt_const _ js).fun_div ((((hasDerivAt_id' _).const_mul (-ed)).exp.const_mul pre).const_add r) (by positivity)).log (by positivity)
  rw [hder.deriv]
  field_simp
  ring

/-- Multiplying the supply, the growth rate and the desorption velocity by the same factor 1 + g leaves the steady dopant density unchanged. -/
theorem steady_density_unchanged_by_common_scaling (js r y g : ℝ) (hjs : 0 < js) (hr : 0 < r) (hy : 0 < y) (hg : 0 < g) :
    (1 + g) * js / ((1 + g) * r + (1 + g) * y) = js / (r + y) := by
  field_simp

/-- The desorption rate constant, expressed by the desorption velocity x, the growth rate and the decay length, has the derivative dl0/el² with respect to x at fixed r and dl0, where el = dl0·(1 + x/r). -/
theorem deriv_desorption_rate_constant_wrt_velocity (r dl0 x : ℝ) (hr : 0 < r) (hdl0 : 0 < dl0) (hx : 0 < x) :
    deriv (fun x ↦ x * r / (dl0 * (r + x))) x = dl0 / (dl0 * (1 + x / r)) ^ 2 := by
  have hder : HasDerivAt (fun x ↦ x * r / (dl0 * (r + x))) _ x :=
    ((hasDerivAt_id' _).mul_const r).fun_div (((hasDerivAt_id' _).const_add r).const_mul dl0) (by positivity)
  rw [hder.deriv]
  field_simp
  ring

end BurialAndDesorptionOfADopant
